import Mathlib

/-!
# Verlet lists: cost as a function of the skin, and the free-flight error

A Verlet list holds particle pairs within distance r+sk (r: force cutoff, sk: skin) and is rebuilt when the two largest displacements sum to sk. Assume N particles with uniform, uncorrelated positions at number density ρ, flying freely between builds, and a continuous rebuild interval of sk/(2vΔt) steps (v: non-random largest speed, Δt: time step). Visiting a listed pair costs c_p, testing a candidate costs c_b; other costs are neglected. The reduced cost is the cost per step divided by aN, with a=2πρc_p/3. For all-pairs builds it is (r+sk)³+3el⁴/sk, with the length el=(c_b·v·Δt·N/(3a))^(1/4). For builds using cells of edge r+sk it is (r+sk)³(1+w/sk), with the length w=81c_b·v·Δt/(2πc_p). Yy is an arbitrary positive auxiliary length. In the last theorem, w instead bounds the magnitude of the accelerations, and y is the mean of the two largest speeds at the build.
-/

open Real

namespace VerletListsCostAsAFunction

/-- The derivative of the logarithm of the reduced cell-build cost with respect to the skin sk is 3/(r+sk) − w/(sk(sk+w)). -/
theorem cell_cost_log_derivative (r sk w : ℝ) (hr : 0 < r) (hsk : 0 < sk) (hw : 0 < w) :
    deriv (fun sk ↦ log ((r + sk) ^ 3 * (1 + w / sk))) sk = 3 / (r + sk) - w / (sk * (sk + w)) := by
  have hder : HasDerivAt (fun sk ↦ log ((r + sk) ^ 3 * (1 + w / sk))) _ sk :=
    ((((hasDerivAt_id' _).const_add r).fun_pow 3).fun_mul (((hasDerivAt_const _ w).fun_div (hasDerivAt_id' _) (by positivity)).const_add 1)).log (by positivity)
  rw [hder.deriv]
  field_simp
  ring

/-- For any positive Yy, the reduced all-pairs cost equals the skin-independent part 3Yy²r − 2Yy³ + 6Yy·el² plus the two weighted squares (r+sk−Yy)²(r+sk+2Yy) and 3(Yy·sk−el²)²/sk. -/
theorem all_pairs_cost_eq_skin_independent_part_add_weighted_squares (r sk el Yy : ℝ) (hr : 0 < r) (hsk : 0 < sk) (hel : 0 < el) (hYy : 0 < Yy) :
    (r + sk) ^ 3 + 3 * el ^ 4 / sk = 3 * Yy ^ 2 * r - 2 * Yy ^ 3 + 6 * Yy * el ^ 2 + (r + sk - Yy) ^ 2 * (r + sk + 2 * Yy) + 3 * (Yy * sk - el ^ 2) ^ 2 / sk := by
  field_simp
  ring

/-- With el² replaced by Yy(Yy−r), the skin-independent part of the reduced all-pairs cost equals Yy²(4Yy−3r). -/
theorem skin_independent_part_at_matched_auxiliary_length (r Yy : ℝ) (hr : 0 < r) (hYy : 0 < Yy) :
    3 * Yy ^ 2 * r - 2 * Yy ^ 3 + 6 * Yy * (Yy * (Yy - r)) = Yy ^ 2 * (4 * Yy - 3 * r) := by
  ring

/-- At the trial skin el²/r, the reduced all-pairs cost exceeds r³ + 6r·el² by exactly 3el⁴/r + el⁶/r³. -/
theorem all_pairs_cost_at_skin_el_sq_div_cutoff (r el : ℝ) (hr : 0 < r) (hel : 0 < el) :
    (r + el ^ 2 / r) ^ 3 + 3 * el ^ 4 / (el ^ 2 / r) - (r ^ 3 + 6 * r * el ^ 2) = 3 * el ^ 4 / r + el ^ 6 / r ^ 3 := by
  field_simp
  ring

/-- At the trial skin el, the reduced all-pairs cost exceeds 4el³ + 3r·el² by exactly 3r²·el + r³. -/
theorem all_pairs_cost_at_skin_el (r el : ℝ) (hr : 0 < r) (hel : 0 < el) :
    (r + el) ^ 3 + 3 * el ^ 4 / el - (4 * el ^ 3 + 3 * r * el ^ 2) = 3 * r ^ 2 * el + r ^ 3 := by
  field_simp
  ring

/-- For the acceleration bound w, the free-flight error bound w·t², taken at the rebuild time t = sk/(2y) and divided by the skin, equals w·sk/(4y²). -/
theorem free_flight_error_bound_as_fraction_of_skin (y sk w : ℝ) (hy : 0 < y) (hsk : 0 < sk) (hw : 0 < w) :
    w * (sk / (2 * y)) ^ 2 / sk = w * sk / (4 * y ^ 2) := by
  field_simp
  ring

end VerletListsCostAsAFunction
